import Mathlib

/-!
# The GVB pair in natural orbital form: overlap and ionic weight

A generalized valence bond (GVB) pair is a two-electron singlet with spatial wavefunction Ψ = Nn·(ab + ba). The orbitals a and b are real and normalized, with overlap s = ⟨a|b⟩ < 1; a product lists electron 1 first. Nn = 1/√(2(1 + s²)) is the normalization constant. In the orthonormal bonding and antibonding natural orbitals φ₁ ∝ a + b and φ₂ ∝ a − b, the pair is Ψ = c1·φ₁φ₁ − c2·φ₂φ₂, with c1 = (1 + s)·Nn and c2 = (1 − s)·Nn. The antibonding configuration thus has coefficient −c2. With L = (φ₁ + φ₂)/√2 and R = (φ₁ − φ₂)/√2, the ionic function (LL + RR)/√2 has amplitude (c1 − c2)/√2 in Ψ; its square is the ionic weight. The theorems take the formulas for Nn, c1 and c2 as premises and assume s > 0.
-/

open Real

namespace TheGvbPairInNaturalOrbital

/-- For c1 + c2 ≠ 0, the ratio (c1 − c2)/(c1 + c2) equals the overlap s of the two GVB orbitals. -/
theorem overlap_from_configuration_coefficients (s Nn c1 c2 : ℝ) (hs : 0 < s) (hne : c1 + c2 ≠ 0) (eNn : Nn = 1 / √(2 * (1 + s ^ 2)))
    (ec1 : c1 = (1 + s) * Nn) (ec2 : c2 = (1 - s) * Nn) :
    (c1 - c2) / (c1 + c2) = s := by
  subst ec2 ec1 eNn
  field_simp
  ring

/-- The ionic weight (c1 − c2)²/2 of the pair equals s²/(1 + s²). -/
theorem ionic_weight_from_overlap (s Nn c1 c2 : ℝ) (hs : 0 < s) (eNn : Nn = 1 / √(2 * (1 + s ^ 2)))
    (ec1 : c1 = (1 + s) * Nn) (ec2 : c2 = (1 - s) * Nn) :
    (c1 - c2) ^ 2 / 2 = s ^ 2 / (1 + s ^ 2) := by
  subst ec2 ec1 eNn
  field_simp
  rw [Real.sq_sqrt (by positivity)]
  ring

end TheGvbPairInNaturalOrbital
